import Mathlib

/-!
# Small-signal channel potential and Ward–Dutton charges of a field-effect transistor

A uniform n-channel transistor (length L, width W, constant mobility μ, gate capacitance per area Cᵢ) is treated in the gradual-channel approximation with drift transport. U is gate voltage minus threshold minus channel potential, C₀ = CᵢWL, and x is the distance from the source divided by L.

With fixed gate and uniform bias U = U₀, small signals +v·exp(st) at the drain and −v·exp(st) at the source give the potential amplitude δV/v = sinh(th·(2x−1))/sinh(th). Here th² = sC₀/(4G), G = μWCᵢU₀/L, and th is taken real and positive.

The Ward–Dutton partition weights the channel charge by x for the drain charge Q_D and by 1−x for the source charge Q_S. With U_S and U_D the source and drain values of U, eta = U_D/U_S, fD = −Q_D/(C₀U_S) and fS = −Q_S/(C₀U_S). The quasi-static closed forms of fD and fS are hypotheses.
-/

open Real

namespace SmallSignalChannelPotentialAndWard

/-- At the drain, x = 1, the normalised small-signal potential δV/v equals 1, matching the signal applied there. -/
theorem potential_profile_matches_drive_at_drain (th : ℝ) (hth : 0 < th) :
    sinh (th * (2 * 1 - 1)) / sinh th = 1 := by
  field_simp
  ring

/-- At the drain, x = 1, the derivative of the normalised small-signal potential δV/v with respect to x is 2·th·coth(th). -/
theorem potential_profile_slope_at_drain (th : ℝ) (hth : 0 < th) :
    deriv (fun x ↦ sinh (th * (2 * x - 1)) / sinh th) 1 = 2 * th * cosh th / sinh th := by
  have hder : HasDerivAt (fun x ↦ sinh (th * (2 * x - 1)) / sinh th) _ 1 :=
    ((((hasDerivAt_id' _).const_mul 2).sub_const 1).const_mul th).sinh.div_const (sinh th)
  rw [hder.deriv]
  ring

/-- For eta > 0, given the quasi-static closed forms of the normalised source and drain charges, their difference is fS − fD = (2/15)(1 − eta)(1 + 3·eta + eta²)/(1 + eta)². -/
theorem source_minus_drain_normalised_charge (eta fD fS : ℝ) (heta : 0 < eta)
    (efD : fD = 2 / 15 * (2 + 4 * eta + 6 * eta ^ 2 + 3 * eta ^ 3) / (1 + eta) ^ 2)
    (efS : fS = 2 / 15 * (3 + 6 * eta + 4 * eta ^ 2 + 2 * eta ^ 3) / (1 + eta) ^ 2) :
    fS - fD = 2 / 15 * (1 - eta) * (1 + 3 * eta + eta ^ 2) / (1 + eta) ^ 2 := by
  subst efS efD
  ring

end SmallSignalChannelPotentialAndWard
